import Mathlib

/-!
# DC bias and sheath voltages in an asymmetric radio-frequency cell

A radio-frequency cell has a powered electrode of area A_p, which carries a DC bias η, and a grounded electrode of area A_g. The bulk plasma drops no voltage. Each sheath holds singly charged ions of uniform, constant density (n_p powered, n_g grounded) and no electrons. The two sheath charges have a constant sum, and each sheath collapses fully once per period or more.

Voltages are divided by a reference voltage V₀. The applied voltage without the bias has zero mean, maximum hi and minimum −lo. The bias is y = η/V₀, g = (A_p/A_g)², and k is the coefficient in the assumed law n_p/n_g = 1 + k·y. The maximum sheath drops are hi + y (grounded) and lo − y (powered). Their mismatch is f(y) = (hi + y) − g(1 + k·y)(lo − y), and a consistent bias has f(y) = 0.
-/

open Real

namespace DcBiasAndSheathVoltagesIn

/-- At the bias y = −(hi − g·lo)/(1 + g), the maximum drop of the grounded sheath is g times that of the powered sheath. This is the ratio required when the two ion densities are equal. -/
theorem bias_at_equal_densities_gives_sheath_drop_ratio (g hi lo : ℝ) (hg : 0 < g) (hhi : 0 < hi) (hlo : 0 < lo) :
    hi - (hi - g * lo) / (1 + g) = g * (lo + (hi - g * lo) / (1 + g)) := by
  field_simp
  ring

/-- The mismatch f(y) is a quadratic polynomial in the bias y, with leading coefficient g·k, linear coefficient 1 + g − g·k·lo and constant term hi − g·lo. -/
theorem sheath_mismatch_is_quadratic_in_bias (y g k hi lo : ℝ) (hg : 0 < g) (hk : 0 < k) (hhi : 0 < hi) (hlo : 0 < lo) :
    y + hi + g * (1 + k * y) * (y - lo) = g * k * y ^ 2 + (1 + g - g * k * lo) * y + hi - g * lo := by
  ring

/-- At the bias y₀ = −(hi − g·lo)/(1 + g), which is found with equal ion densities, the mismatch is f(y₀) = g·k·y₀·(y₀ − lo). -/
theorem sheath_mismatch_at_equal_density_bias (g k hi lo : ℝ) (hg : 0 < g) (hk : 0 < k) (hhi : 0 < hi) (hlo : 0 < lo) :
    (-(hi - g * lo)) / (1 + g) + hi + g * (1 + k * ((-(hi - g * lo)) / (1 + g))) * ((-(hi - g * lo)) / (1 + g) - lo) = g * k * ((-(hi - g * lo)) / (1 + g)) * ((-(hi - g * lo)) / (1 + g) - lo) := by
  field_simp
  ring

/-- At the bias y = −hi, where the maximum drop of the grounded sheath is zero, the mismatch equals −g(1 − k·hi)(hi + lo). -/
theorem sheath_mismatch_at_zero_grounded_drop (g k hi lo : ℝ) (hg : 0 < g) (hk : 0 < k) (hhi : 0 < hi) (hlo : 0 < lo) :
    (-hi) + hi + g * (1 + k * (-hi)) * ((-hi) - lo) = (-g) * (1 - k * hi) * (hi + lo) := by
  ring

end DcBiasAndSheathVoltagesIn
